import Mathlib

/-!
# Partial molar volumes of a binary alloy from its molar volume curve

A homogeneous, stress-free binary alloy is held at fixed temperature and pressure. It contains the amounts n1 and n2 (in moles) of components 1 and 2, and xn = n2/(n1 + n2) is the mole fraction of component 2. The volume per mole of atoms is taken to be a cubic polynomial in the mole fraction x of component 2, V(x) = p0 + p1·x + p2·x² + p3·x³, with positive coefficients p0, p1, p2 and p3. The total volume is (n1 + n2)·V(n2/(n1 + n2)). The partial molar volume of a component is the derivative of this total volume with respect to the amount of that component, with the amount of the other held fixed.
-/

open Real

namespace PartialMolarVolumesOfABinary

/-- For the cubic molar volume V(x), the partial molar volume of component 1 is V(xn) − xn·V′(xn). This is the value at mole fraction 0 of the tangent to the molar volume curve at xn. -/
theorem partial_molar_volume_one_eq_tangent_at_zero (n1 n2 p0 p1 p2 p3 xn : ℝ) (hn1 : 0 < n1) (hn2 : 0 < n2) (hp0 : 0 < p0) (hp1 : 0 < p1)
    (hp2 : 0 < p2) (hp3 : 0 < p3) (exn : xn = n2 / (n1 + n2)) :
    deriv (fun n1 ↦ (n1 + n2) * (p0 + p1 * (n2 / (n1 + n2)) + p2 * (n2 / (n1 + n2)) ^ 2 + p3 * (n2 / (n1 + n2)) ^ 3)) n1 = p0 + p1 * xn + p2 * xn ^ 2 + p3 * xn ^ 3 - xn * deriv (fun x ↦ p0 + p1 * x + p2 * x ^ 2 + p3 * x ^ 3) xn := by
  subst exn
  have hder1 : HasDerivAt (fun n1 ↦ (n1 + n2) * (p0 + p1 * (n2 / (n1 + n2)) + p2 * (n2 / (n1 + n2)) ^ 2 + p3 * (n2 / (n1 + n2)) ^ 3)) _ n1 :=
    ((hasDerivAt_id' _).add_const n2).fun_mul ((((((hasDerivAt_const _ n2).fun_div ((hasDerivAt_id' _).add_const n2) (by positivity)).const_mul p1).const_add p0).fun_add ((((hasDerivAt_const _ n2).fun_div ((hasDerivAt_id' _).add_const n2) (by positivity)).fun_pow 2).const_mul p2)).fun_add ((((hasDerivAt_const _ n2).fun_div ((hasDerivAt_id' _).add_const n2) (by positivity)).fun_pow 3).const_mul p3))
  have hder2 : HasDerivAt (fun x ↦ p0 + p1 * x + p2 * x ^ 2 + p3 * x ^ 3) _ (n2 / (n1 + n2)) :=
    ((((hasDerivAt_id' _).const_mul p1).const_add p0).fun_add (((hasDerivAt_id' _).fun_pow 2).const_mul p2)).fun_add (((hasDerivAt_id' _).fun_pow 3).const_mul p3)
  rw [hder1.deriv, hder2.deriv]
  field_simp
  ring

/-- For the cubic molar volume V(x), the partial molar volume of component 2 is V(xn) + (1 − xn)·V′(xn). This is the value at mole fraction 1 of the tangent to the molar volume curve at xn. -/
theorem partial_molar_volume_two_eq_tangent_at_one (n1 n2 p0 p1 p2 p3 xn : ℝ) (hn1 : 0 < n1) (hn2 : 0 < n2) (hp0 : 0 < p0) (hp1 : 0 < p1)
    (hp2 : 0 < p2) (hp3 : 0 < p3) (exn : xn = n2 / (n1 + n2)) :
    deriv (fun n2 ↦ (n1 + n2) * (p0 + p1 * (n2 / (n1 + n2)) + p2 * (n2 / (n1 + n2)) ^ 2 + p3 * (n2 / (n1 + n2)) ^ 3)) n2 = p0 + p1 * xn + p2 * xn ^ 2 + p3 * xn ^ 3 + (1 - xn) * deriv (fun x ↦ p0 + p1 * x + p2 * x ^ 2 + p3 * x ^ 3) xn := by
  subst exn
  have hder1 : HasDerivAt (fun n2 ↦ (n1 + n2) * (p0 + p1 * (n2 / (n1 + n2)) + p2 * (n2 / (n1 + n2)) ^ 2 + p3 * (n2 / (n1 + n2)) ^ 3)) _ n2 :=
    ((hasDerivAt_id' _).const_add n1).fun_mul ((((((hasDerivAt_id' _).fun_div ((hasDerivAt_id' _).const_add n1) (by positivity)).const_mul p1).const_add p0).fun_add ((((hasDerivAt_id' _).fun_div ((hasDerivAt_id' _).const_add n1) (by positivity)).fun_pow 2).const_mul p2)).fun_add ((((hasDerivAt_id' _).fun_div ((hasDerivAt_id' _).const_add n1) (by positivity)).fun_pow 3).const_mul p3))
  have hder2 : HasDerivAt (fun x ↦ p0 + p1 * x + p2 * x ^ 2 + p3 * x ^ 3) _ (n2 / (n1 + n2)) :=
    ((((hasDerivAt_id' _).const_mul p1).const_add p0).fun_add (((hasDerivAt_id' _).fun_pow 2).const_mul p2)).fun_add (((hasDerivAt_id' _).fun_pow 3).const_mul p3)
  rw [hder1.deriv, hder2.deriv]
  field_simp

end PartialMolarVolumesOfABinary
